import Mathlib

/-!
# Splitting ion histories at a channel entrance: variance and cost

In a simulation, an As⁺ ion reaches a channel of a silicon crystal, and several continuations start from its stored entry state. They are independent once this state is given. A continuation scores 1 if the ion stops beyond a marker depth, otherwise 0. In the two-state model, two entry states are equally likely, and a and b are their probabilities of scoring 1.

In the general case, any two continuations of one history have scores with the same variance and the correlation rr. Each shared history costs w0 and each continuation w1; x is the number of continuations per history, the original ion included, treated as continuous. Histories are independent. The variance of the mean score times the total cost, divided by the variance of a single score, is (1 + (x − 1)·rr)·(w0 + x·w1)/x. G is its value at x.
-/

open Real

namespace SplittingIonHistoriesAtAChannel

/-- In the two-state model, the variance between the entry states plus the mean variance within them equals p(1 − p), where p = (a + b)/2 is the mean score. -/
theorem between_add_within_variance_eq_score_variance (a b : ℝ) (ha : 0 < a) (hb : 0 < b) :
    (a - b) ^ 2 / 4 + (a * (1 - a) + b * (1 - b)) / 2 = (a + b) / 2 * (1 - (a + b) / 2) := by
  ring

/-- In the two-state model, the probability that two continuations of one history both score 1, minus the square of the mean score, equals the variance between the entry states, (a − b)²/4. -/
theorem sibling_covariance_eq_between_variance (a b : ℝ) (ha : 0 < a) (hb : 0 < b) :
    (a ^ 2 + b ^ 2) / 2 - ((a + b) / 2) ^ 2 = (a - b) ^ 2 / 4 := by
  ring

/-- The derivative of the scaled product of variance and cost with respect to the number of continuations x is rr·w1 − (1 − rr)·w0/x². -/
theorem deriv_variance_cost_product (rr x w0 w1 : ℝ) (hrr : 0 < rr) (hx : 0 < x) (hw0 : 0 < w0) (hw1 : 0 < w1) :
    deriv (fun x ↦ (1 + (x - 1) * rr) * (w0 + x * w1) / x) x = rr * w1 - (1 - rr) * w0 / x ^ 2 := by
  have hder : HasDerivAt (fun x ↦ (1 + (x - 1) * rr) * (w0 + x * w1) / x) _ x :=
    (((((hasDerivAt_id' _).sub_const 1).mul_const rr).const_add 1).fun_mul (((hasDerivAt_id' _).mul_const w1).const_add w0)).fun_div (hasDerivAt_id' _) (by positivity)
  rw [hder.deriv]
  field_simp
  ring

/-- Going from x to x + 1 continuations per history changes the scaled product of variance and cost by rr·w1·(1 − q/(x(x + 1))), where q = w0·(1 − rr)/(w1·rr). -/
theorem variance_cost_product_add_one_sub (rr x w0 w1 G : ℝ) (hrr : 0 < rr) (hx : 0 < x) (hw0 : 0 < w0) (hw1 : 0 < w1)
    (eG : G = (1 + (x - 1) * rr) * (w0 + x * w1) / x) :
    (1 + (x + 1 - 1) * rr) * (w0 + (x + 1) * w1) / (x + 1) - G = rr * w1 * (1 - w0 * (1 - rr) / (w1 * rr) / (x * (x + 1))) := by
  subst eG
  field_simp
  ring

end SplittingIonHistoriesAtAChannel
